import Mathlib

/-!
# Interface potential fluctuations from random charges at an oxide–semiconductor interface

Random fixed charges at an oxide–semiconductor interface (z = 0) make its potential fluctuate. The oxide, of absolute permittivity ea, fills −t < z < 0. The semiconductor, of absolute permittivity eb, is depleted for 0 < z < w. The fluctuation obeys Laplace's equation in both layers and vanishes at the gate (z = −t) and, to first order, at the mean depletion edge (z = w). A component with in-plane wavenumber k and unit interface amplitude has the profile sinh(k(z + t))/sinh(kt) in the oxide and sinh(k(w − z))/sinh(kw) in the depletion layer.

The charges are Poisson distributed, with wavenumbers above K discarded. Approximating the capacitance per area at wavenumber k by (ea + eb)(k + k₀) makes the interface potential's variance proportional to ∫₀ˣ u/(1 + u)² du. Here x = K/k₀, and k₀ is the summed oxide, depletion and trap capacitance per area divided by ea + eb.
-/

open Real

namespace InterfacePotentialFluctuationsFromRandomCharges

/-- For positive k, t, w, ea and eb, ea times the z-derivative of the oxide profile minus eb times the z-derivative of the depletion-layer profile, both at z = 0, equals ea·k·coth(kt) + eb·k·coth(kw). This is the jump of the normal displacement field per unit interface potential. -/
theorem displacement_jump_at_interface (k t w ea eb : ℝ) (hk : 0 < k) (ht : 0 < t) (hw : 0 < w) (hea : 0 < ea) (heb : 0 < eb) :
    ea * deriv (fun z ↦ sinh (k * (z + t)) / sinh (k * t)) 0 - eb * deriv (fun z ↦ sinh (k * (w - z)) / sinh (k * w)) 0 = ea * k / tanh (k * t) + eb * k / tanh (k * w) := by
  have hder1 : HasDerivAt (fun z ↦ sinh (k * (z + t)) / sinh (k * t)) _ 0 :=
    (((hasDerivAt_id' _).add_const t).const_mul k).sinh.div_const (sinh (k * t))
  have hder2 : HasDerivAt (fun z ↦ sinh (k * (w - z)) / sinh (k * w)) _ 0 :=
    (((hasDerivAt_id' _).const_sub w).const_mul k).sinh.div_const (sinh (k * w))
  rw [hder1.deriv, hder2.deriv]
  simp only [Real.sinh_eq, Real.cosh_eq, Real.tanh_eq_sinh_div_cosh]
  field_simp
  ring

/-- For x > 0, the derivative of ln(1 + x) − x/(1 + x) with respect to x is x/(1 + x)², the integrand of the scaled variance integral evaluated at x. -/
theorem deriv_variance_closed_form_eq_integrand (x : ℝ) (hx : 0 < x) :
    deriv (fun x ↦ log (1 + x) - x / (1 + x)) x = x / (1 + x) ^ 2 := by
  have hder : HasDerivAt (fun x ↦ log (1 + x) - x / (1 + x)) _ x :=
    (((hasDerivAt_id' _).const_add 1).log (by positivity)).fun_sub ((hasDerivAt_id' _).fun_div ((hasDerivAt_id' _).const_add 1) (by positivity))
  rw [hder.deriv]
  field_simp
  ring

/-- For positive k and w, the z-derivative of the depletion-layer profile sinh(k(w − z))/sinh(kw) at the mean depletion edge z = w is −k/sinh(kw). -/
theorem potential_profile_slope_at_depletion_edge (k w : ℝ) (hk : 0 < k) (hw : 0 < w) :
    deriv (fun z ↦ sinh (k * (w - z)) / sinh (k * w)) w = (-k) / sinh (k * w) := by
  have hder : HasDerivAt (fun z ↦ sinh (k * (w - z)) / sinh (k * w)) _ w :=
    (((hasDerivAt_id' _).const_sub w).const_mul k).sinh.div_const (sinh (k * w))
  rw [hder.deriv]
  norm_num

end InterfacePotentialFluctuationsFromRandomCharges
